import Mathlib

/-!
# Diffusion-limited leveller above a rippled electrode

Metal is plated on a slightly rippled surface y = a cos(kx), with amplitude a, wavenumber k, position x along the mean surface and height y above it. A leveller, which slows plating, diffuses steadily through a still layer of thickness d. Its concentration is the bulk value cb at y = d and zero on the metal. To first order in a, Laplace's equation gives the concentration

c = cb [y/d − (a/d) cos(kx) sinh(k(d − y))/sinh(kd)].

For long ripples, the leveller flux into the metal is inversely proportional to the local diffusion distance d − a cos(kx). The metal current density, up to a constant factor, is g, a function of the leveller flux u; the levelling exponent is −u (dg/du)/g. In the example g = 1/(1 + bu), b is a constant inhibition coefficient. The theorems take x, k, d, cb, b and u positive.
-/

open Real

namespace DiffusionLimitedLevellerAboveARippled

/-- At the outer edge of the diffusion layer, y = d, the concentration profile equals the bulk value cb. -/
theorem concentration_eq_bulk_at_outer_edge (x k d a cb : ℝ) (hx : 0 < x) (hk : 0 < k) (hd : 0 < d) (ha : 0 < a) (hcb : 0 < cb) :
    cb * (d / d - a / d * cos (k * x) * sinh (k * (d - d)) / sinh (k * d)) = cb := by
  simp only [Real.sinh_eq, Real.cosh_eq, Real.tanh_eq_sinh_div_cosh]
  field_simp
  ring

/-- The concentration profile evaluated on the rippled surface y = a cos(kx) has zero derivative with respect to the amplitude a at a = 0. -/
theorem surface_concentration_first_order_term_vanishes (x k d cb : ℝ) (hx : 0 < x) (hk : 0 < k) (hd : 0 < d) (hcb : 0 < cb) :
    deriv (fun a ↦ cb * (a * cos (k * x) / d - a / d * cos (k * x) * sinh (k * (d - a * cos (k * x))) / sinh (k * d))) 0 = 0 := by
  have hder : HasDerivAt (fun a ↦ cb * (a * cos (k * x) / d - a / d * cos (k * x) * sinh (k * (d - a * cos (k * x))) / sinh (k * d))) _ 0 :=
    ((((hasDerivAt_id' _).mul_const (cos (k * x))).div_const d).fun_sub (((((hasDerivAt_id' _).div_const d).mul_const (cos (k * x))).fun_mul ((((hasDerivAt_id' _).mul_const (cos (k * x))).const_sub d).const_mul k).sinh).div_const (sinh (k * d)))).const_mul cb
  rw [hder.deriv]
  field_simp
  ring

/-- The derivative of the inverse local diffusion distance 1/(d − a cos(kx)) with respect to a at a = 0, divided by the flat-surface value 1/d, equals cos(kx)/d. -/
theorem inverse_diffusion_distance_first_order_modulation (x k d : ℝ) (hx : 0 < x) (hk : 0 < k) (hd : 0 < d) (hne : d - 0 * cos (k * x) ≠ 0) :
    deriv (fun a ↦ 1 / (d - a * cos (k * x))) 0 * d = cos (k * x) / d := by
  have hder : HasDerivAt (fun a ↦ 1 / (d - a * cos (k * x))) _ 0 :=
    (hasDerivAt_const _ 1).fun_div (((hasDerivAt_id' _).mul_const (cos (k * x))).const_sub d) (by positivity)
  rw [hder.deriv]
  field_simp
  ring

/-- For the current law g = 1/(1 + bu), the levelling exponent −u (dg/du)/g equals bu/(1 + bu). -/
theorem levelling_exponent_of_reciprocal_current_law (b u g : ℝ) (hb : 0 < b) (hu : 0 < u) (eg : g = 1 / (1 + b * u)) :
    (-u) * deriv (fun u ↦ 1 / (1 + b * u)) u / g = b * u / (1 + b * u) := by
  subst eg
  have hder : HasDerivAt (fun u ↦ 1 / (1 + b * u)) _ u :=
    (hasDerivAt_const _ 1).fun_div (((hasDerivAt_id' _).const_mul b).const_add 1) (by positivity)
  rw [hder.deriv]
  field_simp
  ring

end DiffusionLimitedLevellerAboveARippled
